import Mathlib

/-!
# Electron scattering at the surfaces of a metal film

A metal film carries a steady current along its plane, driven by a uniform field. Its electrons are free, with mass M, and hb is the reduced Planck constant; en is an energy. Bulk scattering has a single relaxation time tau. Each surface reflects the fraction ps of the electrons specularly and the rest diffusely, with the equilibrium distribution. At distance z from one surface, electrons moving away from it have the velocity component v along its normal. G is the deviation of their distribution from equilibrium in the bulk, and A is the relative reduction of this deviation at the surface. The factor q = exp(−d/(lμ)) describes the decay across the film, with d the film thickness, l the bulk mean free path and μ the ratio of the normal speed to the Fermi speed.
-/

open Real

namespace ElectronScatteringAtTheSurfacesOf

/-- The number of free-electron states per volume below the energy en, both spins included, has a derivative with respect to en equal to 3/(2 en) times that number. -/
theorem deriv_number_of_states_eq_density_of_states (en M hb : ℝ) (hen : 0 < en) (hM : 0 < M) (hhb : 0 < hb) :
    deriv (fun en ↦ (√(2 * M * en)) ^ 3 / (3 * π ^ 2 * hb ^ 3)) en = 3 * ((√(2 * M * en)) ^ 3 / (3 * π ^ 2 * hb ^ 3)) / (2 * en) := by
  have hder : HasDerivAt (fun en ↦ (√(2 * M * en)) ^ 3 / (3 * π ^ 2 * hb ^ 3)) _ en :=
    ((((hasDerivAt_id' _).const_mul (2 * M)).sqrt (by positivity)).fun_pow 3).div_const (3 * π ^ 2 * hb ^ 3)
  rw [hder.deriv]
  grind

/-- The deviation G(1 − A exp(−z/(tau v))) of the electrons moving away from the surface satisfies the linearised Boltzmann equation with relaxation time tau and source term G/tau. -/
theorem outgoing_deviation_satisfies_boltzmann_equation (z G tau v A : ℝ) (hz : 0 < z) (hG : 0 < G) (htau : 0 < tau) (hv : 0 < v) (hA : 0 < A) :
    v * deriv (fun z ↦ G * (1 - A * exp ((-z) / (tau * v)))) z + G * (1 - A * exp ((-z) / (tau * v))) / tau = G / tau := by
  have hder : HasDerivAt (fun z ↦ G * (1 - A * exp ((-z) / (tau * v)))) _ z :=
    ((((hasDerivAt_id' _).fun_neg.div_const (tau * v)).exp.const_mul A).const_sub 1).const_mul G
  rw [hder.deriv]
  field_simp
  ring

/-- With A = (1 − ps)/(1 − ps q), the deviation leaving the surface, 1 − A in units of G, is ps times the arriving deviation, 1 − q A. -/
theorem surface_reduction_satisfies_reflection_condition (ps q : ℝ) (hps : 0 < ps) (hq : 0 < q) (hne : 1 - ps * q ≠ 0) :
    1 - (1 - ps) / (1 - ps * q) = ps * (1 - q * (1 - ps) / (1 - ps * q)) := by
  field_simp
  ring

/-- With A = (1 − ps)/(1 − ps q), the deviation arriving at the surface, 1 − q A in units of its bulk value, equals (1 − q)/(1 − ps q). -/
theorem arriving_deviation_relative_to_bulk (ps q : ℝ) (hps : 0 < ps) (hq : 0 < q) (hne : 1 - ps * q ≠ 0) :
    1 - q * (1 - ps) / (1 - ps * q) = (1 - q) / (1 - ps * q) := by
  grind

/-- The deviation arriving at the surface, (1 − q)/(1 − ps q) in units of its bulk value, differs from 1 by q(1 − ps)/(1 − ps q). -/
theorem arriving_deviation_shortfall_from_bulk (ps q : ℝ) (hps : 0 < ps) (hq : 0 < q) (hne : 1 - ps * q ≠ 0) :
    1 - (1 - q) / (1 - ps * q) = q * (1 - ps) / (1 - ps * q) := by
  grind

end ElectronScatteringAtTheSurfacesOf
